import Mathlib

/-!
# Shift of origin in the induction energy of a molecule near an ion

A point charge q lies on the positive z axis at distance R from a molecule's origin. In units of q²/(4πε₀)², the induction energy through order R⁻⁵ is −al/(2R⁴) − Az/R⁵. Here al is the dipole polarizability α_zz and Az is the dipole–quadrupole polarizability A_z,zz about that origin. Moving the origin by d towards the charge replaces R by R − d and Az by Az − 2·d·al. The theorems take d, al and Az positive.

The energy also equals q/2 times the potential of the induced moments at the charge. A dipole μ at z = d has the quadrupole moment Θ_zz = 2dμ about the original origin.

The variable s is 1/R. Each differentiated expression is an energy multiplied by R⁴, so its derivative with respect to s at s = 0 is the energy's R⁻⁵ coefficient.
-/

open Real

namespace ShiftOfOriginInTheInduction

/-- For a dipole induced at z = d and represented by a dipole and a quadrupole at the original origin, half the charge times their potential at the charge has the R⁻⁵ coefficient −2·d·al. -/
theorem displaced_induced_dipole_r5_coefficient (d al : ℝ) (hd : 0 < d) (hal : 0 < al) (hne : (1 - 0 * d) ^ 2 ≠ 0) :
    deriv (fun s ↦ ((-al) / (1 - s * d) ^ 2 + s * 2 * d * ((-al) / (1 - s * d) ^ 2)) / 2) 0 = (-2) * d * al := by
  have hder : HasDerivAt (fun s ↦ ((-al) / (1 - s * d) ^ 2 + s * 2 * d * ((-al) / (1 - s * d) ^ 2)) / 2) _ 0 :=
    (((hasDerivAt_const _ (-al)).fun_div ((((hasDerivAt_id' _).mul_const d).const_sub 1).fun_pow 2) (by positivity)).fun_add ((((hasDerivAt_id' _).mul_const 2).mul_const d).fun_mul ((hasDerivAt_const _ (-al)).fun_div ((((hasDerivAt_id' _).mul_const d).const_sub 1).fun_pow 2) (by positivity)))).div_const 2
  rw [hder.deriv]
  ring

/-- Expanded in 1/R, the dipole polarizability term about the shifted origin, −al/(2(R − d)⁴), has the R⁻⁵ coefficient −2·d·al. -/
theorem shifted_polarizability_term_r5_coefficient (d al : ℝ) (hd : 0 < d) (hal : 0 < al) (hne : (1 - 0 * d) ^ 4 ≠ 0) :
    deriv (fun s ↦ (-al) / 2 / (1 - s * d) ^ 4) 0 = (-2) * d * al := by
  have hder : HasDerivAt (fun s ↦ (-al) / 2 / (1 - s * d) ^ 4) _ 0 :=
    (hasDerivAt_const _ ((-al) / 2)).fun_div ((((hasDerivAt_id' _).mul_const d).const_sub 1).fun_pow 4) (by positivity)
  rw [hder.deriv]
  ring

/-- Expanded in 1/R, the energy about the shifted origin, −al/(2(R − d)⁴) − (Az − 2·d·al)/(R − d)⁵, has the R⁻⁵ coefficient −Az, the same as about the original origin. -/
theorem r5_coefficient_unchanged_by_origin_shift (d al Az : ℝ) (hd : 0 < d) (hal : 0 < al) (hAz : 0 < Az) (hne : (1 - 0 * d) ^ 4 ≠ 0)
    (hne1 : (1 - 0 * d) ^ 5 ≠ 0) :
    deriv (fun s ↦ (-al) / 2 / (1 - s * d) ^ 4 - (Az - 2 * d * al) * s / (1 - s * d) ^ 5) 0 = -Az := by
  have hder : HasDerivAt (fun s ↦ (-al) / 2 / (1 - s * d) ^ 4 - (Az - 2 * d * al) * s / (1 - s * d) ^ 5) _ 0 :=
    ((hasDerivAt_const _ ((-al) / 2)).fun_div ((((hasDerivAt_id' _).mul_const d).const_sub 1).fun_pow 4) (by positivity)).fun_sub (((hasDerivAt_id' _).const_mul (Az - 2 * d * al)).fun_div ((((hasDerivAt_id' _).mul_const d).const_sub 1).fun_pow 5) (by positivity))
  rw [hder.deriv]
  ring

end ShiftOfOriginInTheInduction
